import Mathlib

/-!
# The delta well in one dimension: energy bound and finite-width correction

A nonrelativistic particle of mass ms moves on a line in the attractive potential −gs·δ(x), with strength gs > 0; hb is the reduced Planck constant ħ. The ground state has inverse decay length κ = ms·gs/hb² and binding energy E_b = ms·gs²/(2·hb²). For a normalized wave function ψ, s is the square root of ∫|ψ′|² dx, where ψ′ = dψ/dx. The kinetic energy is hb²·s²/(2·ms), and |ψ(0)|² ≤ s, so the energy is at least hb²·s²/(2·ms) − gs·s.

If the delta well is replaced by a square well of half-width a and depth gs/(2a), the ground-state energy rises above −E_b by (4/3)·κ·a·E_b, to first order in κ·a ≪ 1. This correction and the energy bound are taken as premises; the theorems rewrite their expressions algebraically.
-/

open Real

namespace TheDeltaWellInOneDimension

/-- The lower bound hb²·s²/(2·ms) − gs·s on the energy in the delta well equals (hb²/(2·ms))·(s − κ)² − E_b. -/
theorem energy_lower_bound_completed_square (s hb ms gs : ℝ) (hs : 0 < s) (hhb : 0 < hb) (hms : 0 < ms) (hgs : 0 < gs) :
    hb ^ 2 * s ^ 2 / (2 * ms) - gs * s = hb ^ 2 / (2 * ms) * (s - ms * gs / hb ^ 2) ^ 2 - ms * gs ^ 2 / (2 * hb ^ 2) := by
  field_simp
  ring

/-- With κ and E_b written out, the first-order energy shift (4/3)·κ·a·E_b of the square well of half-width a equals 2·ms²·gs³·a/(3·hb⁴). -/
theorem first_width_correction_in_mass_and_strength (a hb ms gs : ℝ) (ha : 0 < a) (hhb : 0 < hb) (hms : 0 < ms) (hgs : 0 < gs) :
    4 / 3 * (ms * gs / hb ^ 2) * a * ms * gs ^ 2 / (2 * hb ^ 2) = 2 * ms ^ 2 * gs ^ 3 * a / (3 * hb ^ 4) := by
  ring

end TheDeltaWellInOneDimension
